import Mathlib

/-!
# Lognormal threshold roll-off of a FinFET with Gaussian gate length

The threshold voltage of an n-channel FinFET is lowered by the roll-off R = C exp(−L/(2λ)), where L is the gate length, λ the electrostatic decay length and C a voltage prefactor. C and λ are the same for all devices, and L is Gaussian with mean L0 and standard deviation σ_L. With R0 the roll-off at L = L0, this gives R = R0 exp(sZ), where Z = (L0 − L)/σ_L is a standard normal variable.

In the theorems, s = σ_L/(2λ) is the length spread in units of 2λ, u is a value of Z, and p is the order of the moment M(p), the average of (R/R0)^p.
-/

open Real

namespace LognormalThresholdRollOffOfA

/-- The exponent su − u²/2, from the roll-off factor exp(su) times the Gaussian weight exp(−u²/2), equals s²/2 minus half the squared distance of u from s. -/
theorem mean_rolloff_exponent_complete_square (s u : ℝ) (hs : 0 < s) :
    s * u - u ^ 2 / 2 = s ^ 2 / 2 - (u - s) ^ 2 / 2 := by
  ring

/-- The moment formula M(p) = exp(p²s²/2) satisfies the differential equation M′(p) = p s² M(p), where the derivative is with respect to the order p. -/
theorem lognormal_moment_formula_satisfies_moment_equation (s p : ℝ) (hs : 0 < s) (hp : 0 < p) :
    deriv (fun p ↦ exp (p ^ 2 * s ^ 2 / 2)) p = p * s ^ 2 * exp (p ^ 2 * s ^ 2 / 2) := by
  have hder : HasDerivAt (fun p ↦ exp (p ^ 2 * s ^ 2 / 2)) _ p :=
    ((((hasDerivAt_id' _).fun_pow 2).mul_const (s ^ 2)).div_const 2).exp
  rw [hder.deriv]
  ring

end LognormalThresholdRollOffOfA
